import Mathlib

/-!
# Clearing times in the polishing of a tungsten overburden

A tungsten overburden of mean thickness y is polished at mean removal rate z. Local thicknesses lie between y(1 − u) and y(1 + u), and local rates between z(1 − w) and z(1 + w), so u and w are fractional half-ranges. Each local rate is constant in time, and a site clears when its overburden thickness reaches zero. The worst case assumes that the thinnest sites may polish fastest and the thickest slowest.

The two derivatives concern the clearing time divided by y/z. In the first, x is the fractional deviation of the local rate from z, at a site of thickness y(1 + u). In the second, the thickness and rate maps are matched: x is a common parameter that gives a site the thickness y(1 + ux) and the rate z(1 + wx).
-/

open Real

namespace ClearingTimesInThePolishingOf

/-- For a site of thickness y(1 + u) that polishes faster than the mean rate, the derivative of the clearing time, in units of y/z, with respect to the fractional rate deviation x is −(1 + u)/(1 + x)². -/
theorem deriv_clearing_time_wrt_rate_deviation (x u : ℝ) (hx : 0 < x) (hu : 0 < u) :
    deriv (fun x ↦ (1 + u) / (1 + x)) x = (-(1 + u)) / (1 + x) ^ 2 := by
  have hder : HasDerivAt (fun x ↦ (1 + u) / (1 + x)) _ x :=
    (hasDerivAt_const _ (1 + u)).fun_div ((hasDerivAt_id' _).const_add 1) (by positivity)
  rw [hder.deriv]
  ring

/-- The clearing time of a thickest, slowest site minus that of a thinnest, fastest site is 2(y/z)(u + w)/(1 − w²). -/
theorem worst_case_wait_between_first_and_last_clearing (y z u w : ℝ) (hy : 0 < y) (hz : 0 < z) (hu : 0 < u) (hw : 0 < w) (hne : 1 - w ≠ 0)
    (hne1 : 1 - w ^ 2 ≠ 0) :
    y / z * ((1 + u) / (1 - w) - (1 - u) / (1 + w)) = y / z * 2 * (u + w) / (1 - w ^ 2) := by
  field_simp
  ring

/-- With matched thickness and rate maps, the derivative of the clearing time, in units of y/z, with respect to the common parameter x is (u − w)/(1 + wx)² for positive x. -/
theorem deriv_clearing_time_for_matched_maps (x u w : ℝ) (hx : 0 < x) (hu : 0 < u) (hw : 0 < w) :
    deriv (fun x ↦ (1 + u * x) / (1 + w * x)) x = (u - w) / (1 + w * x) ^ 2 := by
  have hder : HasDerivAt (fun x ↦ (1 + u * x) / (1 + w * x)) _ x :=
    (((hasDerivAt_id' _).const_mul u).const_add 1).fun_div (((hasDerivAt_id' _).const_mul w).const_add 1) (by positivity)
  rw [hder.deriv]
  ring

end ClearingTimesInThePolishingOf
